import Mathlib

/-!
# Ellipsometry of a transparent film: reflection and fringe-order errors

A transparent film lies between air and a substrate, and all reflected waves interfere coherently. For p-polarized light, ra and rb are the Fresnel reflection coefficients from air to film and from film to substrate; ru and rv are the same for s-polarized light. The factor xx multiplies the wave on each round trip through the film, and rr is the film's total p reflection coefficient divided by its s one.

Two measurements of one film have the different thickness periods pa and pb. Their errors ea and eb, in cycles, are fringe order plus measured fringe fraction minus thickness divided by period. The coarse thickness found from the phase difference then has the error pa·pb/(pa − pb)·(eb − ea). The fringe orders are estimated from this thickness by rounding.

All symbols are real numbers here, and all except rr are taken as positive.
-/

open Real

namespace EllipsometryOfATransparentFilmReflection

/-- The direct reflection ra and the summed round-trip contribution (1 − ra²)·rb·xx/(1 + ra·rb·xx) add up to the total reflection coefficient (ra + rb·xx)/(1 + ra·rb·xx). -/
theorem direct_plus_round_trip_reflection_eq_total (ra rb xx : ℝ) (hra : 0 < ra) (hrb : 0 < rb) (hxx : 0 < xx) :
    ra + (1 - ra ^ 2) * rb * xx / (1 + ra * rb * xx) = (ra + rb * xx) / (1 + ra * rb * xx) := by
  field_simp
  ring

/-- If rr is the ratio of the film's p and s reflection coefficients, the round-trip factor xx satisfies a quadratic equation whose coefficients depend only on rr and the four Fresnel coefficients. -/
theorem round_trip_factor_satisfies_quadratic (ra rb ru rv xx rr : ℝ) (hra : 0 < ra) (hrb : 0 < rb) (hru : 0 < ru) (hrv : 0 < rv)
    (hxx : 0 < xx)
    (err : rr = (ra + rb * xx) * (1 + ru * rv * xx) / ((1 + ra * rb * xx) * (ru + rv * xx))) :
    rb * rv * (ra * rr - ru) * xx ^ 2 + (rr * (rv + ra * rb * ru) - (rb + ra * ru * rv)) * xx + rr * ru - ra = 0 := by
  subst err
  field_simp
  ring

/-- The coarse thickness error divided by the first period, minus the first fringe error, equals (pb·eb − pa·ea)/(pa − pb). This is the error of the first fringe order before rounding. -/
theorem first_order_estimate_error (pa pb ea eb : ℝ) (hpa : 0 < pa) (hpb : 0 < pb) (hea : 0 < ea) (heb : 0 < eb)
    (hne : pa - pb ≠ 0) :
    pa * pb / (pa - pb) * (eb - ea) / pa - ea = (pb * eb - pa * ea) / (pa - pb) := by
  field_simp
  ring

/-- The coarse thickness error divided by the second period, minus the second fringe error, equals (pb·eb − pa·ea)/(pa − pb). The second fringe order thus has the same error before rounding as the first. -/
theorem second_order_estimate_error (pa pb ea eb : ℝ) (hpa : 0 < pa) (hpb : 0 < pb) (hea : 0 < ea) (heb : 0 < eb)
    (hne : pa - pb ≠ 0) :
    pa * pb / (pa - pb) * (eb - ea) / pb - eb = (pb * eb - pa * ea) / (pa - pb) := by
  field_simp
  ring

end EllipsometryOfATransparentFilmReflection
